import Mathlib

/-!
# Fluctuations of the extent of reaction and heat capacities of a dissociating diatomic gas

A classical ideal gas, initially N₀ diatomic molecules, is in dissociation equilibrium, such as Cl₂ ⇌ 2 Cl. Here a is the degree of dissociation, u = Δu/kT is the reaction energy per event divided by kT, u + 1 = Δh/kT is the corresponding enthalpy, and w is the number of inert carrier-gas atoms divided by N₀.

The following are premises. For large particle numbers, the variances of the extent of reaction at fixed temperature and constant volume or pressure obey N₀/σ_V = 1/(1−a) + 2/a and N₀/σ_P = N₀/σ_V − 1/(1+a+w). Without carrier gas, s = σ_V/N₀ = a(1−a)/(2−a) and σ_P/N₀ = a(1−a²)/2. The reactive heat capacities are k·u²·σ_V and k·(u+1)²·σ_P. Without carrier gas, the fixed-composition heat capacities differ by N₀k(1+a), and the thermodynamic relation C_P − C_V = −T(∂P/∂T)_V²/(∂P/∂V)_T requires (C_P − C_V)/(N₀k) = (1+a+us)²/(1+a−s).
-/

open Real

namespace FluctuationsOfTheExtentOfReaction

/-- Without carrier gas, the ratio σ_V/σ_P of the variances a(1−a)/(2−a) and a(1−a²)/2 per initial molecule equals 2/(2 + a(1−a)), for positive a and nonzero denominators. -/
theorem ratio_of_constant_volume_to_constant_pressure_variance (a : ℝ) (ha : 0 < a) (hne : a * (1 - a ^ 2) / 2 ≠ 0) (hne1 : 2 - a ≠ 0)
    (hne2 : 2 + a * (1 - a) ≠ 0) :
    a * (1 - a) / (2 - a) / (a * (1 - a ^ 2) / 2) = 2 / (2 + a * (1 - a)) := by
  grind

/-- With w inert atoms per initial molecule, the relative deficit 1 − σ_V/σ_P, written through the inverse variances, equals a(1−a)/((2−a)(1+a+w)). This holds for positive a and w and nonzero denominators. -/
theorem relative_variance_deficit_with_carrier_gas (a w : ℝ) (ha : 0 < a) (hw : 0 < w) (hne : 1 / (1 - a) + 2 / a ≠ 0) (hne1 : 1 - a ≠ 0)
    (hne2 : (2 - a) * (1 + a + w) ≠ 0) :
    1 - (1 / (1 - a) + 2 / a - 1 / (1 + a + w)) / (1 / (1 - a) + 2 / a) = a * (1 - a) / ((2 - a) * (1 + a + w)) := by
  grind

end FluctuationsOfTheExtentOfReaction
